import Mathlib

/-!
# Variance of the etch per cycle under white noise and random-walk drift

A film is etched in N cycles of equal removal. The N+1 readings of a signal linear in thickness carry white noise of variance s² and, uncorrelated with it, random-walk drift with zero-mean steps of variance q; r = q/s². The slope per cycle is estimated from the two endpoints (E) or by ordinary least squares (L). Sxx is Σ(n−N/2)² over n = 0,…,N. In units of s², wE and wL are the slope variances under white noise alone, vE and vL those under both noises, and vfit is the mean of the variance estimate R/((N−1)·Sxx), where R is the sum of squared least-squares residuals and N ≥ 2. In units of q, dL is the least-squares slope variance under drift alone. The closed forms of these quantities are hypotheses; the theorems are algebraic identities for real N > 0.
-/

open Real

namespace VarianceOfTheEtchPerCycle

/-- Under white noise alone, the ratio of the endpoint variance to the least-squares variance is 1 + (N − 1)(N − 2)/(6N). -/
theorem white_noise_endpoint_to_least_squares_variance_ratio (N wE wL : ℝ) (hN : 0 < N) (ewE : wE = 2 / N ^ 2)
    (ewL : wL = 12 / (N * (N + 1) * (N + 2))) :
    wE / wL = 1 + (N - 1) * (N - 2) / (6 * N) := by
  subst ewL ewE
  field_simp
  ring

/-- Under drift alone, the ratio N·dL of the least-squares variance to the endpoint variance q/N is 1 + (N − 1)(N − 2)/[5(N + 1)(N + 2)]. -/
theorem drift_least_squares_to_endpoint_variance_ratio (N dL : ℝ) (hN : 0 < N)
    (edL : dL = 6 * (N ^ 2 + 2 * N + 2) / (5 * N * (N + 1) * (N + 2))) :
    N * dL = 1 + (N - 1) * (N - 2) / (5 * (N + 1) * (N + 2)) := by
  subst edL
  field_simp
  ring

/-- The white-noise part wL and the drift part r·dL of the least-squares variance add up to vL = [1 + r(N² + 2N + 2)/10]/Sxx. -/
theorem least_squares_white_and_drift_variances_sum (N r dL Sxx vL wL : ℝ) (hN : 0 < N) (hr : 0 < r)
    (edL : dL = 6 * (N ^ 2 + 2 * N + 2) / (5 * N * (N + 1) * (N + 2)))
    (eSxx : Sxx = N * (N + 1) * (N + 2) / 12)
    (evL : vL = (1 + r * (N ^ 2 + 2 * N + 2) / 10) / Sxx)
    (ewL : wL = 12 / (N * (N + 1) * (N + 2))) :
    wL + r * dL = vL := by
  subst ewL evL eSxx edL
  field_simp
  ring

/-- Under both noises, the endpoint variance minus the least-squares variance, in units of s², is the product of 2/N − r/5 and (N − 1)(N − 2)/[N(N + 1)(N + 2)]. -/
theorem endpoint_minus_least_squares_variance_factorization (N r wE vE Sxx vL : ℝ) (hN : 0 < N) (hr : 0 < r) (ewE : wE = 2 / N ^ 2)
    (evE : vE = wE + r / N) (eSxx : Sxx = N * (N + 1) * (N + 2) / 12)
    (evL : vL = (1 + r * (N ^ 2 + 2 * N + 2) / 10) / Sxx) :
    vE - vL = (2 / N - r / 5) * (N - 1) * (N - 2) / (N * (N + 1) * (N + 2)) := by
  subst evL eSxx evE ewE
  field_simp
  ring

/-- The expression N + rN(N + 2)/6 − Sxx·vL for the mean sum of squared least-squares residuals, in units of s², simplifies to (N − 1)[1 + r(N + 3)/15]. -/
theorem mean_residual_sum_of_squares_closed_form (N r Sxx vL : ℝ) (hN : 0 < N) (hr : 0 < r) (eSxx : Sxx = N * (N + 1) * (N + 2) / 12)
    (evL : vL = (1 + r * (N ^ 2 + 2 * N + 2) / 10) / Sxx) :
    N + r * N * (N + 2) / 6 - Sxx * vL = (N - 1) * (1 + r * (N + 3) / 15) := by
  subst evL eSxx
  field_simp
  ring

/-- Under both noises, the least-squares slope variance exceeds the mean of its estimate from the residuals by rN(3N + 4)/(30·Sxx), in units of s². -/
theorem residual_variance_estimate_shortfall (N r Sxx vL vfit : ℝ) (hN : 0 < N) (hr : 0 < r) (eSxx : Sxx = N * (N + 1) * (N + 2) / 12)
    (evL : vL = (1 + r * (N ^ 2 + 2 * N + 2) / 10) / Sxx)
    (evfit : vfit = (1 + r * (N + 3) / 15) / Sxx) :
    vL - vfit = r * N * (3 * N + 4) / (30 * Sxx) := by
  subst evfit evL eSxx
  field_simp
  ring

end VarianceOfTheEtchPerCycle
